import Mathlib

/-!
# Conductances and time constant of a subthreshold latch

Two identical, matched subthreshold inverters are cross-coupled to form a latch. Voltages are in units of the thermal voltage and currents in units of the transistor current prefactor I₀. The supply is v, the slope factor n, and an inverter has input voltage a and output voltage b. Its n-type transistor carries exp(a/n)·(1 − exp(−b)), its p-type transistor exp((v − a)/n)·(1 − exp(−(v − b))). The net current drawn from the output node is the first minus the second. At the balance point a = b = v/2.

A small voltage difference between the two nodes varies as exp(t/τ), with τ = τ_A·exp(−ep/n)/(1 − exp(−ep)). Here ep = v/2 − ln(1 + n) is half the supply's excess over the threshold 2·ln(1 + n), and τ_A does not depend on the supply.
-/

open Real

namespace ConductancesAndTimeConstantOfA

/-- The derivative of the net current with respect to the input voltage, at the balance point, is 2·exp(v/(2n))·(1 − exp(−v/2))/n. This is the total transconductance of the inverter. -/
theorem transconductance_at_balance (v n : ℝ) (hv : 0 < v) (hn : 0 < n) :
    deriv (fun a ↦ exp (a / n) * (1 - exp (-(v / 2))) - exp ((v - a) / n) * (1 - exp (-(v - v / 2)))) (v / 2) = 2 * exp (v / (2 * n)) * (1 - exp ((-v) / 2)) / n := by
  have hder : HasDerivAt (fun a ↦ exp (a / n) * (1 - exp (-(v / 2))) - exp ((v - a) / n) * (1 - exp (-(v - v / 2)))) _ (v / 2) :=
    (((hasDerivAt_id' _).div_const n).exp.mul_const (1 - exp (-(v / 2)))).fun_sub ((((hasDerivAt_id' _).const_sub v).div_const n).exp.mul_const (1 - exp (-(v - v / 2))))
  rw [hder.deriv]
  ring

/-- The derivative of the net current with respect to the output voltage, at the balance point, is 2·exp(v/(2n))·exp(−v/2). This is the total output conductance of the inverter. -/
theorem output_conductance_at_balance (v n : ℝ) (hv : 0 < v) (hn : 0 < n) :
    deriv (fun b ↦ exp (v / 2 / n) * (1 - exp (-b)) - exp ((v - v / 2) / n) * (1 - exp (-(v - b)))) (v / 2) = 2 * exp (v / (2 * n)) * exp ((-v) / 2) := by
  have hder : HasDerivAt (fun b ↦ exp (v / 2 / n) * (1 - exp (-b)) - exp ((v - v / 2) / n) * (1 - exp (-(v - b)))) _ (v / 2) :=
    (((hasDerivAt_id' _).fun_neg.exp.const_sub 1).const_mul (exp (v / 2 / n))).fun_sub ((((hasDerivAt_id' _).const_sub v).fun_neg.exp.const_sub 1).const_mul (exp ((v - v / 2) / n)))
  rw [hder.deriv]
  ring

/-- At the balance point, the transconductance minus the output conductance is 2·exp(v/(2n))·(1 − (1 + n)·exp(−v/2))/n. -/
theorem transconductance_sub_output_conductance_at_balance (v n : ℝ) (hv : 0 < v) (hn : 0 < n) :
    deriv (fun a ↦ exp (a / n) * (1 - exp (-(v / 2))) - exp ((v - a) / n) * (1 - exp (-(v - v / 2)))) (v / 2) - deriv (fun b ↦ exp (v / 2 / n) * (1 - exp (-b)) - exp ((v - v / 2) / n) * (1 - exp (-(v - b)))) (v / 2) = 2 * exp (v / (2 * n)) * (1 - (1 + n) * exp ((-v) / 2)) / n := by
  have hder1 : HasDerivAt (fun a ↦ exp (a / n) * (1 - exp (-(v / 2))) - exp ((v - a) / n) * (1 - exp (-(v - v / 2)))) _ (v / 2) :=
    (((hasDerivAt_id' _).div_const n).exp.mul_const (1 - exp (-(v / 2)))).fun_sub ((((hasDerivAt_id' _).const_sub v).div_const n).exp.mul_const (1 - exp (-(v - v / 2))))
  have hder2 : HasDerivAt (fun b ↦ exp (v / 2 / n) * (1 - exp (-b)) - exp ((v - v / 2) / n) * (1 - exp (-(v - b)))) _ (v / 2) :=
    (((hasDerivAt_id' _).fun_neg.exp.const_sub 1).const_mul (exp (v / 2 / n))).fun_sub ((((hasDerivAt_id' _).const_sub v).fun_neg.exp.const_sub 1).const_mul (exp ((v - v / 2) / n)))
  rw [hder1.deriv, hder2.deriv]
  field_simp
  ring

/-- Above the threshold, the negative derivative of ln(τ/τ_A) with respect to ep, at fixed n, is 1/n + 1/(exp(ep) − 1). -/
theorem neg_log_deriv_time_constant (n ep : ℝ) (hn : 0 < n) (hep : 0 < ep) (hne : 1 - exp (-ep) ≠ 0) (hne1 : exp ep - 1 ≠ 0) :
    -deriv (fun ep ↦ log (exp ((-ep) / n) / (1 - exp (-ep)))) ep = 1 / n + 1 / (exp ep - 1) := by
  have hder : HasDerivAt (fun ep ↦ log (exp ((-ep) / n) / (1 - exp (-ep)))) _ ep :=
    (((hasDerivAt_id' _).fun_neg.div_const n).exp.fun_div ((hasDerivAt_id' _).fun_neg.exp.const_sub 1) hne).log (by positivity)
  rw [hder.deriv]
  simp only [Real.exp_add, Real.exp_sub, Real.exp_neg]
  field_simp
  ring

end ConductancesAndTimeConstantOfA
